import Mathlib

/-!
# Rate maximum of a surface reaction with competitive adsorption

Adsorbates A and B compete for equivalent sites, each holding at most one adsorbate, and react irreversibly with each other. They do not interact and are randomly distributed, adsorption stays in equilibrium, the gases are ideal, the temperature is fixed, and products occupy no sites. With adsorption constants K and partial pressures p, a = K_A·p_A and b = K_B·p_B. The coverages are a/(1+a+b) and b/(1+a+b). "Rate" means the rate per site divided by the rate constant, ab/(1+a+b)². The variable x = a/(1+b) is the pressure of A divided by the pressure that maximizes the rate at fixed b.

In the theorems with u, A is ethene on copper, and hydrogen, adsorbed as atoms, replaces B. The slow step joins ethene and one hydrogen atom. Here u = K_H·p_H₂, and √u takes the place of b.
-/

open Real

namespace RateMaximumOfASurfaceReaction

/-- The derivative of the rate with respect to a, at fixed b, is b(1+b−a)/(1+a+b)³. -/
theorem deriv_rate_wrt_a (a b : ℝ) (ha : 0 < a) (hb : 0 < b) :
    deriv (fun a ↦ a * b / (1 + a + b) ^ 2) a = b * (1 + b - a) / (1 + a + b) ^ 3 := by
  have hder : HasDerivAt (fun a ↦ a * b / (1 + a + b) ^ 2) _ a :=
    ((hasDerivAt_id' _).mul_const b).fun_div ((((hasDerivAt_id' _).const_add 1).add_const b).fun_pow 2) (by positivity)
  rw [hder.deriv]
  field_simp
  ring

/-- The rate at a = x(1+b), divided by b/(4(1+b)), its value at x = 1, is 4x/(1+x)². -/
theorem relative_rate_eq_function_of_x (b x : ℝ) (hb : 0 < b) (hx : 0 < x) :
    x * (1 + b) * b / (1 + x * (1 + b) + b) ^ 2 / (b / (4 * (1 + b))) = 4 * x / (1 + x) ^ 2 := by
  field_simp
  ring

/-- The reaction order in hydrogen gas, at fixed ethene pressure, is one half minus the coverage of hydrogen atoms. -/
theorem order_in_hydrogen_eq_half_sub_coverage (a u : ℝ) (ha : 0 < a) (hu : 0 < u) :
    u * deriv (fun u ↦ log (a * √u / (1 + a + √u) ^ 2)) u = 1 / 2 - √u / (1 + a + √u) := by
  have hder : HasDerivAt (fun u ↦ log (a * √u / (1 + a + √u) ^ 2)) _ u :=
    ((((hasDerivAt_id' _).sqrt (by positivity)).const_mul a).fun_div ((((hasDerivAt_id' _).sqrt (by positivity)).const_add (1 + a)).fun_pow 2) (by positivity)).log (by positivity)
  rw [hder.deriv]
  field_simp
  rw [Real.sq_sqrt (by positivity)]
  ring

/-- The derivative of the ethene reaction rate with respect to u, at fixed a, is a(1+a−√u)/(2√u(1+a+√u)³). -/
theorem deriv_rate_wrt_u (a u : ℝ) (ha : 0 < a) (hu : 0 < u) :
    deriv (fun u ↦ a * √u / (1 + a + √u) ^ 2) u = a * (1 + a - √u) / (2 * √u * (1 + a + √u) ^ 3) := by
  have hder : HasDerivAt (fun u ↦ a * √u / (1 + a + √u) ^ 2) _ u :=
    (((hasDerivAt_id' _).sqrt (by positivity)).const_mul a).fun_div ((((hasDerivAt_id' _).sqrt (by positivity)).const_add (1 + a)).fun_pow 2) (by positivity)
  rw [hder.deriv]
  field_simp
  ring

/-- At a = 1+√u, the ethene optimum, one half minus the hydrogen coverage, which is the order in hydrogen, equals 1/(2(1+√u)). -/
theorem order_in_hydrogen_at_optimal_ethene_pressure (u : ℝ) (hu : 0 < u) :
    1 / 2 - √u / (1 + (1 + √u) + √u) = 1 / (2 * (1 + √u)) := by
  field_simp
  ring

end RateMaximumOfASurfaceReaction
